import Mathlib

/-!
# Voltage and stored energy of a coaxial capacitor at a fixed field limit

A conducting pillar of radius a is coaxial with a conducting plate of inner radius b, with 0 < a < b. The gap holds a homogeneous, isotropic, linear dielectric of absolute permittivity k, free of space charge; end effects are neglected. The radial field is largest at the pillar surface, where it is held at the limit F0. With log the natural logarithm, Gauss's law gives the capacitance per length C′ = 2πk/log(b/a), the sustainable voltage V = F0·a·log(b/a), and the stored energy per length U′ = ½C′V² = πk·F0²·a²·log(b/a). The theorems take these expressions as given and differentiate them with respect to a, keeping b, k and F0 fixed. The logarithmic slope of a quantity f is a·(df/da)/f.
-/

open Real

namespace VoltageAndStoredEnergyOfA

/-- The derivative of the sustainable voltage F0·a·log(b/a) with respect to the pillar radius a is F0·(log(b/a) − 1). -/
theorem sustainable_voltage_deriv_pillar_radius (a b F0 : ℝ) (ha : 0 < a) (hb : 0 < b) (hF0 : 0 < F0) :
    deriv (fun a ↦ F0 * a * log (b / a)) a = F0 * (log (b / a) - 1) := by
  have hder : HasDerivAt (fun a ↦ F0 * a * log (b / a)) _ a :=
    ((hasDerivAt_id' _).const_mul F0).fun_mul (((hasDerivAt_const _ b).fun_div (hasDerivAt_id' _) (by positivity)).log (by positivity))
  rw [hder.deriv]
  field_simp
  ring

/-- For log(b/a) ≠ 0, the logarithmic slope of the capacitance per length with respect to the pillar radius is 1/log(b/a). -/
theorem capacitance_per_length_log_slope (a b k : ℝ) (ha : 0 < a) (hb : 0 < b) (hk : 0 < k) (hne : 2 * π * k / log (b / a) ≠ 0)
    (hne1 : log (b / a) ≠ 0) :
    a * deriv (fun a ↦ 2 * π * k / log (b / a)) a / (2 * π * k / log (b / a)) = 1 / log (b / a) := by
  have hder : HasDerivAt (fun a ↦ 2 * π * k / log (b / a)) _ a :=
    (hasDerivAt_const _ (2 * π * k)).fun_div (((hasDerivAt_const _ b).fun_div (hasDerivAt_id' _) (by positivity)).log (by positivity)) hne1
  rw [hder.deriv]
  field_simp
  ring

/-- For log(b/a) ≠ 0, the logarithmic slope of the sustainable voltage with respect to the pillar radius is 1 − 1/log(b/a). -/
theorem sustainable_voltage_log_slope (a b F0 : ℝ) (ha : 0 < a) (hb : 0 < b) (hF0 : 0 < F0) (hne : F0 * a * log (b / a) ≠ 0)
    (hne1 : log (b / a) ≠ 0) :
    a * deriv (fun a ↦ F0 * a * log (b / a)) a / (F0 * a * log (b / a)) = 1 - 1 / log (b / a) := by
  have hder : HasDerivAt (fun a ↦ F0 * a * log (b / a)) _ a :=
    ((hasDerivAt_id' _).const_mul F0).fun_mul (((hasDerivAt_const _ b).fun_div (hasDerivAt_id' _) (by positivity)).log (by positivity))
  rw [hder.deriv]
  field_simp
  ring

/-- For log(b/a) ≠ 0, the factor a²·log(b/a), which is the stored energy per length divided by the constant πk·F0², has logarithmic slope 2 − 1/log(b/a) with respect to the pillar radius. -/
theorem energy_radius_factor_log_slope (a b : ℝ) (ha : 0 < a) (hb : 0 < b) (hne : a ^ 2 * log (b / a) ≠ 0)
    (hne1 : log (b / a) ≠ 0) :
    a * deriv (fun a ↦ a ^ 2 * log (b / a)) a / (a ^ 2 * log (b / a)) = 2 - 1 / log (b / a) := by
  have hder : HasDerivAt (fun a ↦ a ^ 2 * log (b / a)) _ a :=
    ((hasDerivAt_id' _).fun_pow 2).fun_mul (((hasDerivAt_const _ b).fun_div (hasDerivAt_id' _) (by positivity)).log (by positivity))
  rw [hder.deriv]
  field_simp
  ring

/-- The derivative of the stored energy per length at the field limit with respect to the pillar radius a is πk·F0²·a·(2·log(b/a) − 1). -/
theorem energy_per_length_deriv_pillar_radius (a b k F0 : ℝ) (ha : 0 < a) (hb : 0 < b) (hk : 0 < k) (hF0 : 0 < F0) :
    deriv (fun a ↦ π * k * F0 ^ 2 * a ^ 2 * log (b / a)) a = π * k * F0 ^ 2 * a * (2 * log (b / a) - 1) := by
  have hder : HasDerivAt (fun a ↦ π * k * F0 ^ 2 * a ^ 2 * log (b / a)) _ a :=
    (((hasDerivAt_id' _).fun_pow 2).const_mul (π * k * F0 ^ 2)).fun_mul (((hasDerivAt_const _ b).fun_div (hasDerivAt_id' _) (by positivity)).log (by positivity))
  rw [hder.deriv]
  field_simp
  ring

end VoltageAndStoredEnergyOfA
